import Mathlib

/-!
# Moisture dry-down of a purged gas line with Langmuir and Temkin walls

Dry gas purges a line whose wall holds adsorbed water. Premises: uniform temperature and pressure, plug flow, local adsorption equilibrium, conserved water. The line has volume Vs, wall area Ss and volume flow Qs; ts is time since purging began, z distance from the inlet divided by line length, cc a water concentration (molecules per volume).

The wall has Ns1 independent sites per area. A site has binding energy Es, sticking probability ss, attempt frequency nus, occupancy occ and half-filling concentration cE; vs is the water molecules' mean speed, kT the thermal energy.

The coverage q(c) counts adsorbed molecules per area at concentration c. Identical sites give q = Ns1·c/(c+ca) (Langmuir), with ca their half-filling concentration. Energies spread evenly over width ΔE give q ≈ qq·ln(c/ca) at intermediate concentrations (Temkin), with qq = Ns1·kT/ΔE and ca the strongest sites' half-filling concentration.
-/

open Real

namespace MoistureDryDownOfAPurged

/-- With cE = 4·Ns1·nus/(ss·vs)·exp(−Es/kT), the Langmuir occupancy occ = cc/(cc + cE) makes the rate at which a site fills equal to the rate at which it empties. -/
theorem langmuir_occupancy_balances_filling_and_emptying (cc Ns1 nus ss vs Es kT cE occ : ℝ) (hcc : 0 < cc) (hNs1 : 0 < Ns1) (hnus : 0 < nus)
    (hss : 0 < ss) (hvs : 0 < vs) (hEs : 0 < Es) (hkT : 0 < kT)
    (ecE : cE = 4 * Ns1 * nus / (ss * vs) * exp ((-Es) / kT)) (eocc : occ = cc / (cc + cE)) :
    ss * cc * vs / (4 * Ns1) * (1 - occ) = nus * exp ((-Es) / kT) * occ := by
  subst eocc ecE
  field_simp
  ring

/-- For the Langmuir isotherm, the concentration c = √(Ss·Ns1·ca/(Qs·ts − Vs)) − ca satisfies the outlet relation Vs + Ss·q′(c) = Qs·ts, provided the square root is nonzero. -/
theorem langmuir_tail_satisfies_outlet_relation (ca Ss Ns1 Vs Qs ts : ℝ) (hca : 0 < ca) (hSs : 0 < Ss) (hNs1 : 0 < Ns1) (hVs : 0 < Vs)
    (hQs : 0 < Qs) (hts : 0 < ts) (hne : √(Ss * Ns1 * ca / (Qs * ts - Vs)) - ca + ca ≠ 0)
    (hne1 : Qs * ts - Vs ≠ 0) :
    Vs + Ss * deriv (fun cc ↦ Ns1 * cc / (cc + ca)) (√(Ss * Ns1 * ca / (Qs * ts - Vs)) - ca) = Qs * ts := by
  have hder : HasDerivAt (fun cc ↦ Ns1 * cc / (cc + ca)) _ (√(Ss * Ns1 * ca / (Qs * ts - Vs)) - ca) :=
    ((hasDerivAt_id' _).const_mul Ns1).fun_div ((hasDerivAt_id' _).add_const ca) (by positivity)
  rw [hder.deriv]
  grind

/-- For the Temkin isotherm q = qq·ln(c/ca), the concentration profile c = z·Ss·qq/(Qs·ts − z·Vs) satisfies the water balance ∂(Vs·c + Ss·q)/∂ts = −Qs·∂c/∂z wherever its denominator is nonzero. -/
theorem temkin_profile_satisfies_water_balance (ca qq Ss z Vs Qs ts : ℝ) (hca : 0 < ca) (hqq : 0 < qq) (hSs : 0 < Ss) (hz : 0 < z)
    (hVs : 0 < Vs) (hQs : 0 < Qs) (hts : 0 < ts) (hne : Qs * ts - z * Vs ≠ 0) :
    deriv (fun ts ↦ Vs * (z * Ss * qq / (Qs * ts - z * Vs)) + Ss * qq * log (z * Ss * qq / (Qs * ts - z * Vs) / ca)) ts = (-Qs) * deriv (fun z ↦ z * Ss * qq / (Qs * ts - z * Vs)) z := by
  have hder1 : HasDerivAt (fun ts ↦ Vs * (z * Ss * qq / (Qs * ts - z * Vs)) + Ss * qq * log (z * Ss * qq / (Qs * ts - z * Vs) / ca)) _ ts :=
    (((hasDerivAt_const _ (z * Ss * qq)).fun_div (((hasDerivAt_id' _).const_mul Qs).sub_const (z * Vs)) hne).const_mul Vs).fun_add (((((hasDerivAt_const _ (z * Ss * qq)).fun_div (((hasDerivAt_id' _).const_mul Qs).sub_const (z * Vs)) hne).div_const ca).log (by positivity)).const_mul (Ss * qq))
  have hder2 : HasDerivAt (fun z ↦ z * Ss * qq / (Qs * ts - z * Vs)) _ z :=
    (((hasDerivAt_id' _).mul_const Ss).mul_const qq).fun_div (((hasDerivAt_id' _).mul_const Vs).const_sub (Qs * ts)) hne
  rw [hder1.deriv, hder2.deriv]
  field_simp
  ring

/-- The reciprocal-time law Ss·qq/(Qs·ts − Vs), which is the Temkin profile at the outlet z = 1, takes the value cc at the time ts = Vs/Qs + Ss·qq/(Qs·cc). -/
theorem reciprocal_time_law_reaches_concentration_at_purge_time (cc qq Ss Vs Qs : ℝ) (hcc : 0 < cc) (hqq : 0 < qq) (hSs : 0 < Ss) (hVs : 0 < Vs)
    (hQs : 0 < Qs) (hne : Qs * (Vs / Qs + Ss * qq / (Qs * cc)) - Vs ≠ 0) :
    Ss * qq / (Qs * (Vs / Qs + Ss * qq / (Qs * cc)) - Vs) = cc := by
  field_simp
  ring

/-- The late-time form Ss·qq/(Qs·ts) equals the reciprocal-time law Ss·qq/(Qs·ts − Vs) multiplied by 1 − Vs/(Qs·ts), provided Qs·ts ≠ Vs. -/
theorem late_time_form_differs_from_reciprocal_time_law_by_transit_fraction (qq Ss Vs Qs ts : ℝ) (hqq : 0 < qq) (hSs : 0 < Ss) (hVs : 0 < Vs) (hQs : 0 < Qs)
    (hts : 0 < ts) (hne : Qs * ts - Vs ≠ 0) :
    Ss * qq / (Qs * ts - Vs) * (1 - Vs / (Qs * ts)) = Ss * qq / (Qs * ts) := by
  field_simp

end MoistureDryDownOfAPurged
